import Mathlib

/-!
# Acid number and chain length from deprotection counts in a photoresist

During the bake of an ester-protected photoresist, acids deprotect esters until they are lost. The film is divided into independent, statistically identical cells, and each deprotection is credited to the cell where its acid was generated. The number of acids generated in a cell is Poisson distributed with mean A. Each acid acts independently, with a constant deprotection rate and a constant loss rate, and the supply of protected esters is treated as undepleted. The ratio of the deprotection rate to the loss rate is c, which is also the mean number of deprotections per acid (the chain length). For the total number of deprotections credited to a cell after all acids are lost, q1 is the mean, q2 the variance, q3 the third cumulant and q4 the fourth cumulant. Estimates of A and c come from the sample mean and sample variance over the cells.
-/

open Real

namespace AcidNumberAndChainLengthFrom

/-- The variance of the deprotection count divided by the square of its mean equals (2 + 1/c)/A. -/
theorem relative_variance_of_deprotection_count (A c q1 q2 : ℝ) (hA : 0 < A) (hc : 0 < c) (eq1 : q1 = A * c)
    (eq2 : q2 = A * (c + 2 * c ^ 2)) :
    q2 / q1 ^ 2 = (2 + 1 / c) / A := by
  subst eq2 eq1
  field_simp
  ring

/-- The mean number of deprotections per acid is half of the amount by which the variance-to-mean ratio of the count exceeds one. -/
theorem chain_length_from_mean_and_variance (A c q1 q2 : ℝ) (hA : 0 < A) (hc : 0 < c) (eq1 : q1 = A * c)
    (eq2 : q2 = A * (c + 2 * c ^ 2)) :
    (q2 / q1 - 1) / 2 = c := by
  subst eq2 eq1
  field_simp
  ring

/-- The mean number of acids per cell is twice the squared mean of the deprotection count, divided by the difference between its variance and its mean. -/
theorem acid_number_from_mean_and_variance (A c q1 q2 : ℝ) (hA : 0 < A) (hc : 0 < c) (hne : q2 - q1 ≠ 0) (eq1 : q1 = A * c)
    (eq2 : q2 = A * (c + 2 * c ^ 2)) :
    2 * q1 ^ 2 / (q2 - q1) = A := by
  subst eq2 eq1
  field_simp
  ring

/-- The combination of cumulants in the numerator of the leading-order sampling variance of the estimated chain length is expressed through A and c. -/
theorem chain_length_error_numerator_eq (A c q2 q3 q4 : ℝ) (hA : 0 < A) (hc : 0 < c) (eq2 : q2 = A * (c + 2 * c ^ 2))
    (eq3 : q3 = A * (c + 6 * c ^ 2 + 6 * c ^ 3))
    (eq4 : q4 = A * (c + 14 * c ^ 2 + 36 * c ^ 3 + 24 * c ^ 4)) :
    (1 + 2 * c) ^ 2 * q2 - 2 * (1 + 2 * c) * q3 + q4 + 2 * q2 ^ 2 = 4 * A * c ^ 2 * (1 + c) * (1 + 2 * c) + 2 * A ^ 2 * c ^ 2 * (1 + 2 * c) ^ 2 := by
  subst eq4 eq3 eq2
  ring

/-- In the leading-order relative sampling variance of the estimated acid number, multiplied by the number of cells, the term independent of A equals 2 + 2/c + 1/(2c²). -/
theorem acid_number_error_dose_independent_term_eq (c : ℝ) (hc : 0 < c) :
    (1 + 2 * c) ^ 2 / (2 * c ^ 2) = 2 + 2 / c + 1 / (2 * c ^ 2) := by
  field_simp
  ring

/-- The skewness of the deprotection count divided by its relative standard deviation, written as q3·q1/q2², equals 3/2 − 1/(2(1 + 2c)²). -/
theorem skewness_over_relative_standard_deviation (A c q1 q2 q3 : ℝ) (hA : 0 < A) (hc : 0 < c) (eq1 : q1 = A * c)
    (eq2 : q2 = A * (c + 2 * c ^ 2)) (eq3 : q3 = A * (c + 6 * c ^ 2 + 6 * c ^ 3)) :
    q3 * q1 / q2 ^ 2 = 3 / 2 - 1 / (2 * (1 + 2 * c) ^ 2) := by
  subst eq3 eq2 eq1
  field_simp
  ring

end AcidNumberAndChainLengthFrom
